import Mathlib

/-!
# Layer velocity and recovery in an activation pulse on a passivated iron wire

An activation pulse on a long, uniform passivated iron wire is modelled in dimensionless form by u_t = u_xx − u + H(u − a) − v and v_t = g·u. Here u is the deviation of the activation variable from its passive rest value, v the recovery variable, H the unit step function, a the activation threshold and g > 0 the small recovery ratio.

To leading order in g, v is constant across a thin layer between active and passive wire. There, al = a + v is the threshold for the sum u + v, and s is the velocity of a layer with the active side on the left, counted positive to the right. Between the layers, the active wire follows u = 1 − v, and t is the time since the front passed a fixed point.
-/

open Real

namespace LayerVelocityAndRecoveryInAn

/-- Let the layer velocity be s = (1 − 2·al)/√(al·(1 − al)) at threshold al. Replacing al by 1 − al in this formula gives the velocity −s. -/
theorem layer_velocity_neg_of_one_sub_threshold (al s : ℝ) (hal : 0 < al) (hne : √(al * (1 - al)) ≠ 0)
    (hne1 : √((1 - al) * (1 - (1 - al))) ≠ 0) (es : s = (1 - 2 * al) / √(al * (1 - al))) :
    (1 - 2 * (1 - al)) / √((1 - al) * (1 - (1 - al))) = -s := by
  subst es
  ring

/-- The recovery variable v = 1 − exp(−g·t) satisfies the rate equation of the active wire, dv/dt = g·(1 − v), at every time t > 0. -/
theorem active_recovery_satisfies_rate_equation (t g : ℝ) (ht : 0 < t) (hg : 0 < g) :
    deriv (fun t ↦ 1 - exp ((-g) * t)) t = g * (1 - (1 - exp ((-g) * t))) := by
  have hder : HasDerivAt (fun t ↦ 1 - exp ((-g) * t)) _ t :=
    ((hasDerivAt_id' _).const_mul (-g)).exp.const_sub 1
  rw [hder.deriv]
  ring

end LayerVelocityAndRecoveryInAn
